import Mathlib

/-!
# Chemical potentials in a binary regular solution

Two components form a regular solution at constant temperature T and pressure. The amounts of components 1 and 2 are n1 and n2, both positive, and nt = n1 + n2 is the total amount, so that n1/nt and n2/nt are the mole fractions. The constant a = Ω/(RT) is the molar interaction parameter Ω divided by RT, with R the gas constant, and is taken to be positive.

The premise is the regular-solution expression for the Gibbs energy of mixing of the whole solution, divided by RT:

n1 ln(n1/(n1 + n2)) + n2 ln(n2/(n1 + n2)) + a n1 n2/(n1 + n2).

Its derivative with respect to the amount of one component, with the other amount held fixed, is the chemical potential of that component relative to the pure component in the same phase, divided by RT.
-/

open Real

namespace ChemicalPotentialsInABinaryRegular

/-- The derivative of the Gibbs energy of mixing, divided by RT, with respect to n1 at fixed n2 is the logarithm of the mole fraction of component 1 plus a times the square of the mole fraction of component 2. -/
theorem chemical_potential_component_one (n1 n2 a nt : ℝ) (hn1 : 0 < n1) (hn2 : 0 < n2) (ha : 0 < a) (ent : nt = n1 + n2) :
    deriv (fun n1 ↦ n1 * log (n1 / (n1 + n2)) + n2 * log (n2 / (n1 + n2)) + a * n1 * n2 / (n1 + n2)) n1 = log (n1 / nt) + a * (n2 / nt) ^ 2 := by
  subst ent
  have hder : HasDerivAt (fun n1 ↦ n1 * log (n1 / (n1 + n2)) + n2 * log (n2 / (n1 + n2)) + a * n1 * n2 / (n1 + n2)) _ n1 :=
    (((hasDerivAt_id' _).fun_mul (((hasDerivAt_id' _).fun_div ((hasDerivAt_id' _).add_const n2) (by positivity)).log (by positivity))).fun_add ((((hasDerivAt_const _ n2).fun_div ((hasDerivAt_id' _).add_const n2) (by positivity)).log (by positivity)).const_mul n2)).fun_add ((((hasDerivAt_id' _).const_mul a).mul_const n2).fun_div ((hasDerivAt_id' _).add_const n2) (by positivity))
  rw [hder.deriv]
  field_simp
  ring

/-- The derivative of the Gibbs energy of mixing, divided by RT, with respect to n2 at fixed n1 is the logarithm of the mole fraction of component 2 plus a times the square of the mole fraction of component 1. -/
theorem chemical_potential_component_two (n1 n2 a nt : ℝ) (hn1 : 0 < n1) (hn2 : 0 < n2) (ha : 0 < a) (ent : nt = n1 + n2) :
    deriv (fun n2 ↦ n1 * log (n1 / (n1 + n2)) + n2 * log (n2 / (n1 + n2)) + a * n1 * n2 / (n1 + n2)) n2 = log (n2 / nt) + a * (n1 / nt) ^ 2 := by
  subst ent
  have hder : HasDerivAt (fun n2 ↦ n1 * log (n1 / (n1 + n2)) + n2 * log (n2 / (n1 + n2)) + a * n1 * n2 / (n1 + n2)) _ n2 :=
    (((((hasDerivAt_const _ n1).fun_div ((hasDerivAt_id' _).const_add n1) (by positivity)).log (by positivity)).const_mul n1).fun_add ((hasDerivAt_id' _).fun_mul (((hasDerivAt_id' _).fun_div ((hasDerivAt_id' _).const_add n1) (by positivity)).log (by positivity)))).fun_add (((hasDerivAt_id' _).const_mul (a * n1)).fun_div ((hasDerivAt_id' _).const_add n1) (by positivity))
  rw [hder.deriv]
  field_simp
  ring

end ChemicalPotentialsInABinaryRegular
